import Mathlib

/-!
# Thiele's continued fraction for interpolating a self-energy

Thiele's fraction a₁/(1 + a₂(x − z₁)/(1 + a₃(x − z₂)/(1 + …))) continues a self-energy known by values uᵢ at nodes zᵢ. Its coefficients aₚ = gₚ(zₚ) come from the table g₁(zᵢ) = uᵢ, gₚ(zᵢ) = (aₚ₋₁ − gₚ₋₁(zᵢ))/((zᵢ − zₚ₋₁)gₚ₋₁(zᵢ)). Numerators Aₙ and denominators Bₙ obey Xₙ = Xₙ₋₁ + aₙ(x − zₙ₋₁)Xₙ₋₂, with A₀ = 0, A₁ = a₁, B₀ = B₁ = 1.

Here all quantities are real and all divisors are assumed nonzero. The variable is x; y1, y2, y3 are positive nodes z₁, z₂, z₃; k1, …, k4 are positive coefficients a₁, …, a₄. As2, As3, As4 and Bs2, Bs3, Bs4 are A₂, A₃, A₄ and B₂, B₃, B₄ at x. In the example with nodes 0, 1, 2 and values 2, 1, 1, ce22 = g₂(z₂) = a₂, ce23 = g₂(z₃) and ce33 = g₃(z₃) = a₃.
-/

open Real

namespace ThieleSContinuedFractionForInterpolating

/-- For positive coefficients and nodes and nonzero denominators, the four-level Thiele fraction equals the ratio A₄/B₄ given by the three-term recurrence. -/
theorem four_level_fraction_eq_recurrence_ratio (x k1 k2 k3 k4 y1 y2 y3 As2 As3 As4 Bs2 Bs3 Bs4 : ℝ) (hk1 : 0 < k1) (hk2 : 0 < k2)
    (hk3 : 0 < k3) (hk4 : 0 < k4) (hy1 : 0 < y1) (hy2 : 0 < y2) (hy3 : 0 < y3)
    (hne : 1 + k2 * (x - y1) / (1 + k3 * (x - y2) / (1 + k4 * (x - y3))) ≠ 0)
    (hne1 : 1 + k3 * (x - y2) / (1 + k4 * (x - y3)) ≠ 0) (hne2 : 1 + k4 * (x - y3) ≠ 0)
    (hne3 : Bs4 ≠ 0) (eAs2 : As2 = k1) (eAs3 : As3 = As2 + k3 * (x - y2) * k1)
    (eAs4 : As4 = As3 + k4 * (x - y3) * As2) (eBs2 : Bs2 = 1 + k2 * (x - y1))
    (eBs3 : Bs3 = Bs2 + k3 * (x - y2)) (eBs4 : Bs4 = Bs3 + k4 * (x - y3) * Bs2) :
    k1 / (1 + k2 * (x - y1) / (1 + k3 * (x - y2) / (1 + k4 * (x - y3)))) = As4 / Bs4 := by
  subst eBs4 eBs3 eBs2 eAs4 eAs3 eAs2
  grind

/-- For three distinct positive nodes yᵢ and x different from each, the sum of 1/(W′(yᵢ)(yᵢ − x)) over the nodes equals −1/W(x), where W(x) = (x − y1)(x − y2)(x − y3). -/
theorem three_node_partial_fraction_identity (x y1 y2 y3 : ℝ) (hy1 : 0 < y1) (hy2 : 0 < y2) (hy3 : 0 < y3)
    (hne : (y1 - y2) * (y1 - y3) * (y1 - x) ≠ 0)
    (hne1 : (y2 - y1) * (y2 - y3) * (y2 - x) ≠ 0)
    (hne2 : (y3 - y1) * (y3 - y2) * (y3 - x) ≠ 0) (hne3 : (x - y1) * (x - y2) * (x - y3) ≠ 0) :
    1 / ((y1 - y2) * (y1 - y3) * (y1 - x)) + 1 / ((y2 - y1) * (y2 - y3) * (y2 - x)) + 1 / ((y3 - y1) * (y3 - y2) * (y3 - x)) = (-1) / ((x - y1) * (x - y2) * (x - y3)) := by
  grind

/-- For the nodes 0, 1, 2 and the values 2, 1, 1, the numerator A₃ of the three-level fraction equals 2x. -/
theorem example_numerator_eq_two_x (x ce22 ce23 ce33 : ℝ) (hne : (2 - 1) * ce23 ≠ 0)
    (ece22 : ce22 = (2 - 1) / ((1 - 0) * 1)) (ece23 : ce23 = (2 - 1) / ((2 - 0) * 1))
    (ece33 : ce33 = (ce22 - ce23) / ((2 - 1) * ce23)) :
    2 + ce33 * (x - 1) * 2 = 2 * x := by
  subst ece33 ece23 ece22
  ring

/-- For the nodes 0, 1, 2 and the values 2, 1, 1, the denominator B₃ of the three-level fraction equals 2x, which vanishes at the first node. -/
theorem example_denominator_eq_two_x (x ce22 ce23 ce33 : ℝ) (hne : (2 - 1) * ce23 ≠ 0)
    (ece22 : ce22 = (2 - 1) / ((1 - 0) * 1)) (ece23 : ce23 = (2 - 1) / ((2 - 0) * 1))
    (ece33 : ce33 = (ce22 - ce23) / ((2 - 1) * ce23)) :
    1 + ce22 * x + ce33 * (x - 1) = 2 * x := by
  subst ece33 ece23 ece22
  ring

end ThieleSContinuedFractionForInterpolating
